import Mathlib

/-!
# Onset pH of the cuprous oxide field from electrode potentials

Equilibria between Cu, Cu²⁺ and Cu₂O in water follow the Nernst equation, with solids and water at activity one. g2, gO and gw are the standard molar Gibbs energies of Cu²⁺, Cu₂O and H₂O, with Cu, H⁺ and H₂ at zero and oxygen's zero chosen so that gO and gw are positive; f0 is the Faraday constant F. e1 and e2 are the standard potentials of Cu₂O/Cu and Cu²⁺/Cu.

In the field-width theorem, p is the pH, k = RT ln 10/F, and L is log₁₀ of the Cu²⁺ activity, here above 1. In the derivative theorems, eA is the mean potential of bare copper in a Cu²⁺ solution; eB and p are the mean potential and mean pH of oxide-covered copper in buffers. There t is the temperature, k = R ln 10/F, q = RT ln 10/F, and x is the oxide line's slope against pH.
-/

open Real

namespace OnsetPhOfTheCuprousOxide

/-- The standard potential of Cu²⁺/Cu₂O, written with Gibbs energies, equals twice that of Cu²⁺/Cu minus that of Cu₂O/Cu. -/
theorem standard_potential_cu_ion_to_oxide (g2 gO gw f0 : ℝ) (hg2 : 0 < g2) (hgO : 0 < gO) (hgw : 0 < gw) (hf0 : 0 < f0) :
    (2 * g2 + gw - gO) / (2 * f0) = 2 * (g2 / (2 * f0)) - (gO - gw) / (2 * f0) := by
  ring

/-- The potential of the Cu²⁺/Cu₂O line minus that of the Cu₂O/Cu line equals 2k times the difference between the pH and the onset pH, (e1 − e2)/k − L/2. -/
theorem oxide_field_width_eq_distance_from_onset (e1 e2 k p L : ℝ) (he1 : 0 < e1) (he2 : 0 < e2) (hk : 0 < k) (hp : 0 < p) (hL : 0 < L) :
    2 * e2 - e1 + k * (p + L) - (e1 - k * p) = 2 * k * (p - ((e1 - e2) / k - L / 2)) := by
  field_simp
  ring

/-- With the mean readings held fixed, the derivative of the inferred onset pH with respect to temperature is the mean buffer pH minus the onset pH, divided by the temperature. -/
theorem deriv_onset_ph_wrt_temperature (k p t eA eB : ℝ) (hk : 0 < k) (hp : 0 < p) (ht : 0 < t) (heA : 0 < eA) (heB : 0 < eB) :
    deriv (fun t ↦ p + (eB - eA) / (k * t)) t = (p - (p + (eB - eA) / (k * t))) / t := by
  have hder : HasDerivAt (fun t ↦ p + (eB - eA) / (k * t)) _ t :=
    ((hasDerivAt_const _ (eB - eA)).fun_div ((hasDerivAt_id' _).const_mul k) (by positivity)).const_add p
  rw [hder.deriv]
  field_simp
  ring

/-- With the mean readings held fixed, the derivative of the inferred onset pH with respect to the slope of the oxide line, taken at the Nernst slope −q, is minus the difference between the mean buffer pH and the onset pH, divided by q. -/
theorem deriv_onset_ph_wrt_oxide_line_slope (p eA eB q : ℝ) (hp : 0 < p) (heA : 0 < eA) (heB : 0 < eB) (hq : 0 < q) (hne : -q ≠ 0) :
    deriv (fun x ↦ p + (eA - eB) / x) (-q) = (-(p - (p + (eB - eA) / q))) / q := by
  have hder : HasDerivAt (fun x ↦ p + (eA - eB) / x) _ (-q) :=
    ((hasDerivAt_const _ (eA - eB)).fun_div (hasDerivAt_id' _) (by positivity)).const_add p
  rw [hder.deriv]
  ring

end OnsetPhOfTheCuprousOxide
